import Mathlib

/-!
# Layer-count scatter in nanowire growth with droplet depletion

Each InAs wire grows under its own droplet, which receives one monolayer's worth of material per time τ. Each nucleation adds one layer and removes that much material. With s = t/τ the scaled time and m the number of layers grown since t = 0, let x = m − s. The depletion strength ep > 0 is the fraction by which one layer's worth of material changes the nucleation rate. Between nucleations x falls at unit speed in s. At a nucleation it jumps by +1, with rate 1 − ep·x per unit s, taken as linear without clipping at zero. In this model the mean of m is s and its variance is (1 − exp(−2·ep·s))/(2·ep). With y = 2·ep·s, the ratio of variance to mean is F(y) = (1 − exp(−y))/y.
-/

open Real

namespace LayerCountScatterInNanowireGrowth

/-- For positive x and ep, the nucleation rate 1 − ep·x times the jump (x + 1)² − x² of x², plus the drift term −2x from the steady supply, equals 1 − ep·x − 2·ep·x². -/
theorem second_moment_jump_plus_drift_identity (x ep : ℝ) (hx : 0 < x) (hep : 0 < ep) :
    (1 - ep * x) * ((x + 1) ^ 2 - x ^ 2) - 2 * x = 1 - ep * x - 2 * ep * x ^ 2 := by
  ring

/-- For y > 0, the derivative of the variance-to-mean ratio F(y) = (1 − exp(−y))/y with respect to y is −(1 − (1 + y)·exp(−y))/y². -/
theorem deriv_variance_to_mean_ratio (y : ℝ) (hy : 0 < y) :
    deriv (fun y ↦ (1 - exp (-y)) / y) y = (-(1 - (1 + y) * exp (-y))) / y ^ 2 := by
  have hder : HasDerivAt (fun y ↦ (1 - exp (-y)) / y) _ y :=
    ((hasDerivAt_id' _).fun_neg.exp.const_sub 1).fun_div (hasDerivAt_id' _) (by positivity)
  rw [hder.deriv]
  ring

end LayerCountScatterInNanowireGrowth
